import Mathlib

/-!
# Carbon Etching in an O₂ Plasma on a Warming Wafer

A carbon film is etched in an O₂ plasma while its wafer warms to the steady temperature Tt. The etch rate follows an Arrhenius law with constant prefactor Af; gE is the activation energy divided by Boltzmann's constant, and Rx is the rate at wafer temperature xx. The wafer, uniform in temperature, has heat capacity C0 per unit area. It receives the constant heat flux q0 and loses heat to a chuck at temperature Tch with heat-transfer coefficient h0. At time tt after ignition its temperature is xw; dT is its initial shortfall below the steady temperature Tch + q0/h0, and yy is a shortfall below Tt. The lost time is the missing depth of a long etch divided by the steady rate, to first order gE·(initial shortfall)·(C0/h0)/Tt². Two long etches of durations p1 and p2 reach depths y1 and y2.
-/

open Real

namespace CarbonEtchingInAnOPlasma

/-- The derivative of the Arrhenius etch rate with respect to temperature equals the rate times the activation energy, divided by Boltzmann's constant and the square of the temperature. -/
theorem arrhenius_rate_temperature_derivative (xx gE Af Rx : ℝ) (hxx : 0 < xx) (hgE : 0 < gE) (hAf : 0 < Af)
    (eRx : Rx = Af * exp ((-gE) / xx)) :
    deriv (fun xx ↦ Af * exp ((-gE) / xx)) xx = Rx * gE / xx ^ 2 := by
  subst eRx
  have hder : HasDerivAt (fun xx ↦ Af * exp ((-gE) / xx)) _ xx :=
    ((hasDerivAt_const _ (-gE)).fun_div (hasDerivAt_id' _) (by positivity)).exp.const_mul Af
  rw [hder.deriv]
  ring

/-- A wafer temperature that approaches its steady value exponentially, with time constant C0/h0, satisfies the heat balance between plasma heating and loss to the chuck. -/
theorem exponential_warmup_satisfies_heat_balance (dT tt C0 q0 h0 Tch xw : ℝ) (hdT : 0 < dT) (htt : 0 < tt) (hC0 : 0 < C0) (hq0 : 0 < q0)
    (hh0 : 0 < h0) (hTch : 0 < Tch) (exw : xw = Tch + q0 / h0 - dT * exp ((-h0) * tt / C0)) :
    C0 * deriv (fun tt ↦ Tch + q0 / h0 - dT * exp ((-h0) * tt / C0)) tt = q0 - h0 * (xw - Tch) := by
  subst exw
  have hder : HasDerivAt (fun tt ↦ Tch + q0 / h0 - dT * exp ((-h0) * tt / C0)) _ tt :=
    ((((hasDerivAt_id' _).const_mul (-h0)).div_const C0).exp.const_mul dT).const_sub (Tch + q0 / h0)
  rw [hder.deriv]
  field_simp
  ring

/-- At zero shortfall, the derivative of the etch rate with respect to the temperature shortfall is minus the steady rate times gE/Tt². -/
theorem etch_rate_derivative_at_zero_shortfall (gE Af Tt : ℝ) (hgE : 0 < gE) (hAf : 0 < Af) (hTt : 0 < Tt) (hne : Tt - 0 ≠ 0) :
    deriv (fun yy ↦ Af * exp ((-gE) / (Tt - yy))) 0 = (-Af) * exp ((-gE) / Tt) * gE / Tt ^ 2 := by
  have hder : HasDerivAt (fun yy ↦ Af * exp ((-gE) / (Tt - yy))) _ 0 :=
    ((hasDerivAt_const _ (-gE)).fun_div ((hasDerivAt_id' _).const_sub Tt) (by positivity)).exp.const_mul Af
  rw [hder.deriv]
  ring

/-- For a wafer that starts at the chuck temperature, halving the heat-transfer coefficient at the same heat flux and steady temperature makes the first-order lost time four times as long. -/
theorem lost_time_quadruples_when_heat_transfer_halved (gE Tt C0 q0 h0 : ℝ) (hgE : 0 < gE) (hTt : 0 < Tt) (hC0 : 0 < C0) (hq0 : 0 < q0)
    (hh0 : 0 < h0) :
    gE * (q0 / (h0 / 2)) * (C0 / (h0 / 2)) / Tt ^ 2 = 4 * gE * (q0 / h0) * (C0 / h0) / Tt ^ 2 := by
  ring

/-- The straight line through two readings of depth against etch time crosses zero depth at a time whose derivative with respect to the first depth is −y2·(p2 − p1)/(y2 − y1)². -/
theorem zero_depth_intercept_derivative_first_depth (y1 y2 p1 p2 : ℝ) (hy1 : 0 < y1) (hy2 : 0 < y2) (hp1 : 0 < p1) (hp2 : 0 < p2)
    (hne : y2 - y1 ≠ 0) (hne1 : (y2 - y1) ^ 2 ≠ 0) :
    deriv (fun y1 ↦ (p1 * y2 - p2 * y1) / (y2 - y1)) y1 = (-y2) * (p2 - p1) / (y2 - y1) ^ 2 := by
  have hder : HasDerivAt (fun y1 ↦ (p1 * y2 - p2 * y1) / (y2 - y1)) _ y1 :=
    (((hasDerivAt_id' _).const_mul p2).const_sub (p1 * y2)).fun_div ((hasDerivAt_id' _).const_sub y2) hne
  rw [hder.deriv]
  ring

end CarbonEtchingInAnOPlasma
